import Mathlib

/-!
# Temperature profile of a current-heated channel cooled by its substrate and contacts

A current heats a thin channel of length Ls and width Ws, on oxide over silicon, with uniform power per area ps. The coordinate x runs from mid-channel; the contacts are at x = ±Ls/2. Ks is the in-plane thermal conductivity times the thickness. With conductance per area g to the silicon, the steady temperature rise obeys Ks·ΔT″ − g·ΔT + ps = 0. The healing length is ls = √(Ks/g), so ps/g = ps·ls²/Ks. Write u = Ls/(2·ls).

Contacts at the substrate temperature give ΔT = (ps/g)[1 − cosh(x/ls)/cosh u]. For contacts with thermal conductance hs per unit width, the denominator becomes cosh u + (Ks/(hs·ls))·sinh u.

To estimate its warming, the silicon is treated as a half-space of thermal conductivity ko; r is the distance from a point source of power q on its surface.
-/

open Real

namespace TemperatureProfileOfACurrentHeated

/-- The temperature rise for cold contacts, in units of ps/g, is zero at the right contact x = Ls/2. -/
theorem cold_contact_profile_vanishes_at_right_contact (Ls ls : ℝ) (hLs : 0 < Ls) (hls : 0 < ls) :
    1 - cosh (Ls / 2 / ls) / cosh (Ls / (2 * ls)) = 0 := by
  field_simp
  ring

/-- The temperature rise for cold contacts, in units of ps/g, is zero at the left contact x = −Ls/2. -/
theorem cold_contact_profile_vanishes_at_left_contact (Ls ls : ℝ) (hLs : 0 < Ls) (hls : 0 < ls) :
    1 - cosh ((-Ls) / 2 / ls) / cosh (Ls / (2 * ls)) = 0 := by
  simp only [Real.sinh_eq, Real.cosh_eq, Real.tanh_eq_sinh_div_cosh]
  field_simp
  ring

/-- For the cold-contact profile, twice the heat current −Ks·Ws·dΔT/dx into the right contact equals the total power ps·Ls·Ws times tanh(u)/u, where u = Ls/(2·ls). -/
theorem contact_heat_eq_total_power_mul_tanh_u_div_u (Ls Ks ps ls Ws : ℝ) (hLs : 0 < Ls) (hKs : 0 < Ks) (hps : 0 < ps) (hls : 0 < ls)
    (hWs : 0 < Ws) :
    (-2) * Ks * Ws * deriv (fun x ↦ ps * ls ^ 2 / Ks * (1 - cosh (x / ls) / cosh (Ls / (2 * ls)))) (Ls / 2) = ps * Ls * Ws * tanh (Ls / (2 * ls)) / (Ls / (2 * ls)) := by
  have hder : HasDerivAt (fun x ↦ ps * ls ^ 2 / Ks * (1 - cosh (x / ls) / cosh (Ls / (2 * ls)))) _ (Ls / 2) :=
    ((((hasDerivAt_id' _).div_const ls).cosh.div_const (cosh (Ls / (2 * ls)))).const_sub 1).const_mul (ps * ls ^ 2 / Ks)
  rw [hder.deriv]
  rw [Real.tanh_eq_sinh_div_cosh]
  field_simp

/-- The profile for contacts of conductance hs per unit width, in units of ps/g, satisfies the boundary condition −Ks·dΔT/dx = hs·ΔT at x = Ls/2. -/
theorem finite_conductance_profile_satisfies_right_contact_condition (Ls Ks ls hs : ℝ) (hLs : 0 < Ls) (hKs : 0 < Ks) (hls : 0 < ls) (hhs : 0 < hs) :
    (-Ks) * deriv (fun x ↦ 1 - cosh (x / ls) / (cosh (Ls / (2 * ls)) + Ks / (hs * ls) * sinh (Ls / (2 * ls)))) (Ls / 2) = hs * (1 - cosh (Ls / (2 * ls)) / (cosh (Ls / (2 * ls)) + Ks / (hs * ls) * sinh (Ls / (2 * ls)))) := by
  have hder : HasDerivAt (fun x ↦ 1 - cosh (x / ls) / (cosh (Ls / (2 * ls)) + Ks / (hs * ls) * sinh (Ls / (2 * ls)))) _ (Ls / 2) :=
    (((hasDerivAt_id' _).div_const ls).cosh.div_const (cosh (Ls / (2 * ls)) + Ks / (hs * ls) * sinh (Ls / (2 * ls)))).const_sub 1
  rw [hder.deriv]
  field_simp
  ring

/-- For the temperature rise q/(2π·ko·r) in the silicon, the radial Fourier heat flux times the hemisphere area 2π·r² equals q at every radius r > 0. -/
theorem point_source_heat_through_hemisphere_eq_source_power (q r ko : ℝ) (hq : 0 < q) (hr : 0 < r) (hko : 0 < ko) :
    (-ko) * deriv (fun r ↦ q / (2 * π * ko * r)) r * 2 * π * r ^ 2 = q := by
  have hder : HasDerivAt (fun r ↦ q / (2 * π * ko * r)) _ r :=
    (hasDerivAt_const _ q).fun_div ((hasDerivAt_id' _).const_mul (2 * π * ko)) (by positivity)
  rw [hder.deriv]
  field_simp
  ring

end TemperatureProfileOfACurrentHeated
